# Cluster amplitudes and CI components determine each other through quadruples

Take a two-electron wavefunction in which a reference determinant Φ has nonzero weight, and scale it so that Φ has coefficient 1. Configuration interaction (CI) writes it as (1 + C1 + C2)Φ, where C1 and C2 create single and double excitations. Coupled cluster (CC) writes it as exp(T1 + T2)Φ. With two electrons nothing beyond a double excitation survives, so the exponential gives 1 + T1 + T2 + T1²/2, and comparison by excitation rank yields

C1 = T1
C2 = T2 + T1²/2

These equations can be solved from the top down:

T1 = C1
T2 = C2 − C1²/2

The CI doubles contain a product of two independent single excitations, and subtracting it leaves the connected part T2. The same mechanism works through rank four.

## From the exponential to the CI components

Excitation operators defined with respect to one reference determinant commute, since they only move electrons from occupied to virtual orbitals. Mark an excitation of rank n by Xⁿ and put

T = T1 X + T2 X² + T3 X³ + T4 X⁴

Up to terms in X⁵ and higher, its powers are

T² = T1² X² + 2 T1T2 X³ + (2 T1T3 + T2²) X⁴
T³ = T1³ X³ + 3 T1²T2 X⁴
T⁴ = T1⁴ X⁴

All further powers start at X⁵ or later. Dividing Tᵏ by k! and collecting each rank gives

C1 = T1
C2 = T2 + T1²/2
C3 = T3 + T1T2 + T1³/6
C4 = T4 + T1T3 + T2²/2 + T1²T2/2 + T1⁴/24

## Solving for the amplitudes

Each equation contains one new amplitude, with coefficient 1. The first two are solved as before. The third gives

T3 = C3 − C1(C2 − C1²/2) − C1³/6 = C3 − C1C2 + C1³/3

For the fourth, the terms to be subtracted from C4 are

T1T3 = C1C3 − C1²C2 + C1⁴/3
T2²/2 = C2²/2 − C1²C2/2 + C1⁴/8
T1²T2/2 = C1²C2/2 − C1⁴/4
T1⁴/24 = C1⁴/24

The coefficients of C1²C2 add up to −1, and those of C1⁴ to 1/3 + 1/8 − 1/4 + 1/24 = 1/4. Hence

T4 = C4 − C1C3 − C2²/2 + C1²C2 − C1⁴/4

Every step is reversible, so each choice of C1, …, C4 comes from exactly one choice of T1, …, T4. This is the cluster analysis of a CI vector. It allows triples and quadruples amplitudes to be taken from a CI-type wavefunction that includes triple and quadruple excitations, for use in a coupled-cluster calculation, here for a single reference with nonzero weight and for ranks up to four.

## Two fragments

Let a second fragment have amplitudes U1, …, U4, with U built like T. Since all amplitudes commute, exp(T + U) = exp(T) exp(U). Write Cn for the components built from T, Dn for those built from U, and Jn for those built from the sums Tn + Un. Reading off the product rank by rank gives

J1 = C1 + D1
J2 = C2 + C1D1 + D2
J3 = C3 + C2D1 + C1D2 + D3
J4 = C4 + C3D1 + C2D2 + C1D3 + D4

Additive amplitudes thus give the product of the two fragment expansions through rank four. It describes an antisymmetrised product of fragment wavefunctions when T and U each act within their own fragment and the reference determinant is itself such a product. This concerns the algebra of the expansion only; no Hamiltonian or energy enters.

## Vectors without connected triples and quadruples

Setting T3 = 0 in the inverse formula gives

C3 = C1C2 − C1³/3

Setting T4 = 0 and inserting this C3 gives

C4 = C1(C1C2 − C1³/3) + C2²/2 − C1²C2 + C1⁴/4 = C2²/2 − C1⁴/12

Conversely, the first condition makes T3 vanish, and the two together make T4 vanish. They recognise a vector of the form used in CCSD (coupled cluster with singles and doubles) from its CI components through rank four. They do not say that T1 and T2 solve the CCSD amplitude equations, and they leave higher ranks open.

## What the Lean statements say

The type `A` stands for the algebra generated by the identity and the excitation operators. `CommRing A` records that these operators commute, which is assumed here and not derived from fermionic anticommutation relations. `Algebra ℚ A` supplies the rational prefactors; commutative algebras over the real or complex numbers qualify. An expression such as `(1/2 : ℚ) • a` is the element a/2.

A term of `Ranks A` is a list of four elements, called `singles`, `doubles`, `triples` and `quadruples`. The same type holds amplitudes and CI components. The names carry no constraint: any four elements of `A` are allowed. Since every formula is homogeneous in the rank, operators of the proper ranks are sent to operators of the proper ranks in both directions.

The function `ciOfCC` computes C1, …, C4 from T1, …, T4, and `ccOfCI` is the cluster-analysis formula. Both use intermediate normalisation: the reference coefficient is 1 and is not stored. A CI vector with reference coefficient c0 ≠ 0 must first be divided by c0.

The main theorem, `cluster_analysis`, says that `ciOfCC` is bijective and that, for all `t` and `c`, `ciOfCC t = c` holds exactly when `t = ccOfCI c`.

The link to the exponential is `exp_cluster_eq_ci`. Here `rankPoly t` is the marked operator T, a polynomial with coefficients in `A`; the `C` in its definition embeds a coefficient as a constant polynomial and is not a CI component. For every `N` with `5 ≤ N`, the sum of Tᵏ/k! over k = 0, …, N − 1 differs from 1 + C1 X + C2 X² + C3 X³ + C4 X⁴ by a multiple of X⁵. Agreement through rank four is therefore stated with finite sums, without a notion of convergence.

The remaining two results are `ci_of_joint`, where `joint t u` adds amplitudes rank by rank, and `no_connected_triples_quadruples_iff`. The former places both fragments in one commutative algebra.

## Amplitudes that do not commute

Without commutativity the formula for T4 can fail. The following example tests the algebra only: its matrices are not excitation operators, and the equations for C1, …, C4 are kept with the products in the order written above, although the exponential itself would then contain (T1T2 + T2T1)/2 in place of T1T2. Let the amplitudes be 2 × 2 matrices: T1 = P = diag(1, 0), T2 = E with a single nonzero entry 1 in the upper right corner, and T3 = T4 = 0. Then PE = E, while EP = 0 and E² = 0. The components are

C1 = P
C2 = E + P/2
C3 = E + P/6
C4 = E/2 + P/24

The formula for T4 now returns

C4 − C1C3 − C2²/2 + C1²C2 − C1⁴/4 = E/4

instead of 0. In general the error is (T1²T2 − T2T1²)/4. The map itself can still be inverted step by step, but its inverse is no longer the stated formula.

## The Lean file

```lean
import Mathlib

open Polynomial

namespace ClusterAnalysis

noncomputable section

/-- The singles, doubles, triples and quadruples components of a cluster operator or of a CI
expansion, as four elements of a type `A`. -/
structure Ranks (A : Type*) where
  singles : A
  doubles : A
  triples : A
  quadruples : A

variable {A : Type*} [CommRing A] [Algebra ℚ A]

/-- The CI components `C1, ..., C4` built from the cluster amplitudes `T1, ..., T4`. -/
def ciOfCC (t : Ranks A) : Ranks A where
  singles := t.singles
  doubles := t.doubles + (1/2 : ℚ) • t.singles ^ 2
  triples := t.triples + t.singles * t.doubles + (1/6 : ℚ) • t.singles ^ 3
  quadruples := t.quadruples + t.singles * t.triples + (1/2 : ℚ) • t.doubles ^ 2
    + (1/2 : ℚ) • (t.singles ^ 2 * t.doubles) + (1/24 : ℚ) • t.singles ^ 4

/-- The cluster amplitudes `T1, ..., T4` extracted from the CI components `C1, ..., C4`. -/
def ccOfCI (c : Ranks A) : Ranks A where
  singles := c.singles
  doubles := c.doubles - (1/2 : ℚ) • c.singles ^ 2
  triples := c.triples - c.singles * c.doubles + (1/3 : ℚ) • c.singles ^ 3
  quadruples := c.quadruples - c.singles * c.triples - (1/2 : ℚ) • c.doubles ^ 2
    + c.singles ^ 2 * c.doubles - (1/4 : ℚ) • c.singles ^ 4

/-- The sum of the four components, with each component of rank `n` marked by `X ^ n`. -/
def rankPoly (t : Ranks A) : A[X] :=
  C t.singles * X + C t.doubles * X ^ 2 + C t.triples * X ^ 3 + C t.quadruples * X ^ 4

/-- The cluster amplitudes of two fragments added rank by rank. -/
def joint (t u : Ranks A) : Ranks A where
  singles := t.singles + u.singles
  doubles := t.doubles + u.doubles
  triples := t.triples + u.triples
  quadruples := t.quadruples + u.quadruples

/-- The rational prefactors of cluster analysis are integer multiples of one element `h`
with `24 h = 1`. -/
theorem prefactors (A : Type*) [CommRing A] [Algebra ℚ A] : ∃ h : A, 24 * h = 1 ∧
    (∀ a : A, (1/2 : ℚ) • a = 12 * h * a) ∧ (∀ a : A, (1/3 : ℚ) • a = 8 * h * a) ∧
    (∀ a : A, (1/4 : ℚ) • a = 6 * h * a) ∧ (∀ a : A, (1/6 : ℚ) • a = 4 * h * a) ∧
    (∀ a : A, (1/12 : ℚ) • a = 2 * h * a) ∧ (∀ a : A, (1/24 : ℚ) • a = h * a) := by
  have key : ∀ (n : ℕ) (a : A),
      ((n : ℚ) * (1/24)) • a = (n : A) * algebraMap ℚ A (1/24) * a := by
    intro n a
    rw [Algebra.smul_def, map_mul, map_natCast]
  refine ⟨algebraMap ℚ A (1/24), ?_, fun a => ?_, fun a => ?_, fun a => ?_, fun a => ?_,
    fun a => ?_, fun a => Algebra.smul_def _ _⟩
  · have e : algebraMap ℚ A (24 * (1/24)) = 1 := by
      rw [show (24 * (1/24) : ℚ) = 1 by norm_num, map_one]
    rwa [map_mul, map_ofNat] at e
  · rw [show (1/2 : ℚ) = ((12 : ℕ) : ℚ) * (1/24) by norm_num, key, Nat.cast_ofNat]
  · rw [show (1/3 : ℚ) = ((8 : ℕ) : ℚ) * (1/24) by norm_num, key, Nat.cast_ofNat]
  · rw [show (1/4 : ℚ) = ((6 : ℕ) : ℚ) * (1/24) by norm_num, key, Nat.cast_ofNat]
  · rw [show (1/6 : ℚ) = ((4 : ℕ) : ℚ) * (1/24) by norm_num, key, Nat.cast_ofNat]
  · rw [show (1/12 : ℚ) = ((2 : ℕ) : ℚ) * (1/24) by norm_num, key, Nat.cast_ofNat]

/-- Every partial sum of the exponential of the cluster operator with at least five terms
agrees with `1 + C1 + C2 + C3 + C4` through excitation rank four. -/
theorem exp_cluster_eq_ci (t : Ranks A) (N : ℕ) (hN : 5 ≤ N) :
    (X : A[X]) ^ 5 ∣ (∑ k ∈ Finset.range N, (1 / (k.factorial : ℚ)) • rankPoly t ^ k)
      - (1 + rankPoly (ciOfCC t)) := by
  have hC : ∀ (q : ℚ) (p : A[X]), q • p = C (q • (1 : A)) * p := by
    intro q p
    rw [← Polynomial.smul_eq_C_mul, smul_assoc, one_smul]
  induction N, hN using Nat.le_induction with
  | base =>
    have base : ∀ p : A[X], ∑ k ∈ Finset.range 5, (1 / (k.factorial : ℚ)) • p ^ k
        = 1 + p + (1/2 : ℚ) • p ^ 2 + (1/6 : ℚ) • p ^ 3 + (1/24 : ℚ) • p ^ 4 := by
      intro p
      norm_num [Finset.sum_range_succ, Nat.factorial]
    obtain ⟨h, H, h2, -, -, h6, -, h24⟩ := prefactors A
    have H' : 24 * (C h : A[X]) = 1 := by
      have e := congrArg (C : A →+* A[X]) H
      rwa [map_mul, map_ofNat, map_one] at e
    rw [base]
    simp only [hC, rankPoly, ciOfCC, h2, h6, h24, map_add, map_mul, map_pow, map_ofNat,
      mul_one]
    generalize (C h : A[X]) = η at H' ⊢
    generalize (C t.singles : A[X]) = a
    generalize (C t.doubles : A[X]) = b
    generalize (C t.triples : A[X]) = c
    generalize (C t.quadruples : A[X]) = d
    generalize (X : A[X]) = x
    -- the explicit remainder collects the terms of rank five and higher
    refine ⟨12 * η * (2*a*d + 2*b*c + (c^2 + 2*b*d)*x + 2*c*d*x^2 + d^2*x^3)
      + 4 * η * (3*a^2*(c + d*x) + 3*a*(b + c*x + d*x^2)^2 + x*(b + c*x + d*x^2)^3)
      + η * (4*a^3*(b + c*x + d*x^2) + 6*a^2*x*(b + c*x + d*x^2)^2
        + 4*a*x^2*(b + c*x + d*x^2)^3 + x^3*(b + c*x + d*x^2)^4), ?_⟩
    linear_combination (a*b*x^3 + a*c*x^4) * H'
  | succ n hn ih =>
    -- a further power of the cluster operator starts at rank five or higher
    have hX : (X : A[X]) ∣ rankPoly t :=
      ⟨C t.singles + C t.doubles * X + C t.triples * X ^ 2 + C t.quadruples * X ^ 3, by
        unfold rankPoly; ring⟩
    rw [Finset.sum_range_succ, add_sub_right_comm]
    refine dvd_add ih ?_
    rw [hC]
    exact Dvd.dvd.mul_left ((pow_dvd_pow X hn).trans (pow_dvd_pow_of_dvd hX n)) _

/-- Cluster analysis of the CI components built from given amplitudes returns those
amplitudes. -/
theorem ccOfCI_ciOfCC (t : Ranks A) : ccOfCI (ciOfCC t) = t := by
  obtain ⟨h, H, h2, h3, h4, h6, -, h24⟩ := prefactors A
  rcases t with ⟨a, b, c, d⟩
  rw [Ranks.mk.injEq]
  simp only [ccOfCI, ciOfCC, h2, h3, h4, h6, h24]
  refine ⟨by trivial, by ring, by ring, ?_⟩
  linear_combination (-12*h*a^2*b - 3*h*(24*h + 1)*a^4) * H

/-- The amplitudes extracted from given CI components reproduce those components. -/
theorem ciOfCC_ccOfCI (c : Ranks A) : ciOfCC (ccOfCI c) = c := by
  obtain ⟨h, H, h2, h3, h4, h6, -, h24⟩ := prefactors A
  rcases c with ⟨a, b, c, d⟩
  rw [Ranks.mk.injEq]
  simp only [ciOfCC, ccOfCI, h2, h3, h4, h6, h24]
  refine ⟨by trivial, by ring, by ring, ?_⟩
  linear_combination (-12*h*a^2*b + 3*h*(24*h - 1)*a^4) * H

/-- Through quadruples, cluster amplitudes and CI components are in bijection, and the
amplitudes belonging to a CI vector are given by the cluster-analysis formulas. -/
theorem cluster_analysis :
    Function.Bijective (ciOfCC : Ranks A → Ranks A) ∧
      ∀ t c : Ranks A, ciOfCC t = c ↔ t = ccOfCI c := by
  refine ⟨⟨Function.LeftInverse.injective ccOfCI_ciOfCC,
    Function.RightInverse.surjective ciOfCC_ccOfCI⟩, fun t c => ⟨?_, ?_⟩⟩
  · rintro rfl
    exact (ccOfCI_ciOfCC t).symm
  · rintro rfl
    exact ciOfCC_ccOfCI c

/-- When the amplitudes of two fragments are added, each CI component of the whole is the
sum of products of fragment components with the same total rank. -/
theorem ci_of_joint (t u : Ranks A) :
    ciOfCC (joint t u) =
      { singles := (ciOfCC t).singles + (ciOfCC u).singles
        doubles := (ciOfCC t).doubles + (ciOfCC t).singles * (ciOfCC u).singles
          + (ciOfCC u).doubles
        triples := (ciOfCC t).triples + (ciOfCC t).doubles * (ciOfCC u).singles
          + (ciOfCC t).singles * (ciOfCC u).doubles + (ciOfCC u).triples
        quadruples := (ciOfCC t).quadruples + (ciOfCC t).triples * (ciOfCC u).singles
          + (ciOfCC t).doubles * (ciOfCC u).doubles
          + (ciOfCC t).singles * (ciOfCC u).triples + (ciOfCC u).quadruples } := by
  obtain ⟨h, H, h2, -, -, h6, -, h24⟩ := prefactors A
  rcases t with ⟨a, b, c, d⟩
  rcases u with ⟨e, f, g, k⟩
  rw [ciOfCC, Ranks.mk.injEq]
  simp only [ciOfCC, joint, h2, h6, h24]
  refine ⟨trivial, ?_, by ring, ?_⟩
  · linear_combination a * e * H
  · linear_combination (b*f + a*e*b + a*e*f - 6*h*a^2*e^2) * H

/-- The connected triples and quadruples vanish exactly when the CI triples and quadruples
are the stated polynomials in the CI singles and doubles. -/
theorem no_connected_triples_quadruples_iff (t : Ranks A) :
    (t.triples = 0 ∧ t.quadruples = 0) ↔
      ((ciOfCC t).triples = (ciOfCC t).singles * (ciOfCC t).doubles
          - (1/3 : ℚ) • (ciOfCC t).singles ^ 3 ∧
        (ciOfCC t).quadruples = (1/2 : ℚ) • (ciOfCC t).doubles ^ 2
          - (1/12 : ℚ) • (ciOfCC t).singles ^ 4) := by
  obtain ⟨h, H, h2, h3, -, h6, h12, h24⟩ := prefactors A
  rcases t with ⟨a, b, c, d⟩
  simp only [ciOfCC, h2, h3, h6, h12, h24]
  constructor
  · rintro ⟨hc, hd⟩
    refine ⟨by linear_combination hc, ?_⟩
    linear_combination hd + a * hc + (-12*h*a^2*b - 3*h*(24*h + 1)*a^4) * H
  · rintro ⟨e3, e4⟩
    have hc : c = 0 := by linear_combination e3
    refine ⟨hc, ?_⟩
    linear_combination e4 - a * hc - (-12*h*a^2*b - 3*h*(24*h + 1)*a^4) * H

end

end ClusterAnalysis
```

```lean
#print axioms ClusterAnalysis.exp_cluster_eq_ci
#print axioms ClusterAnalysis.cluster_analysis
#print axioms ClusterAnalysis.ci_of_joint
#print axioms ClusterAnalysis.no_connected_triples_quadruples_iff
```

```
'ClusterAnalysis.exp_cluster_eq_ci' depends on axioms: [propext, Classical.choice, Quot.sound]
'ClusterAnalysis.cluster_analysis' depends on axioms: [propext, Classical.choice, Quot.sound]
'ClusterAnalysis.ci_of_joint' depends on axioms: [propext, Classical.choice, Quot.sound]
'ClusterAnalysis.no_connected_triples_quadruples_iff' depends on axioms: [propext, Classical.choice, Quot.sound]
```

## How the proof follows the calculation

**Fractions.** The lemma `prefactors` provides an element h of `A` with 24h = 1 and rewrites each fraction as an integer multiple of it: 1/2 becomes 12h, 1/3 becomes 8h, and so on. The identities then involve only integer coefficients and h. Some hold as they stand and are closed by `ring`. Others need 24h = 1, and there `linear_combination` is told which multiple of that equation to add.

**The exponential.** The proof of `exp_cluster_eq_ci` is an induction on `N` starting at 5. In the base case the five terms are written out, and the constant polynomials and X are replaced by plain letters. The long expression after `refine` is the quotient by X⁵: it collects everything of rank five and higher that was dropped in the calculation by hand. What remains is the cross terms T1T2 X³ and T1T3 X⁴, which arise from T²/2 with the factor 12h · 2 = 24h. The final `linear_combination` replaces that factor by 1.

In the induction step one more term, Tⁿ/n! with n ≥ 5, is added. X divides T, so Xⁿ divides Tⁿ, and X⁵ divides Xⁿ. The new term therefore cannot change ranks zero to four.

**The two compositions.** `ccOfCI_ciOfCC` starts from amplitudes, builds the CI components and recovers the amplitudes; `ciOfCC_ccOfCI` goes the other way round. Each splits into four equations, one per rank. The first three need at most `ring`, and the quadruples equation also uses 24h = 1. This replaces the successive solution above by a check that the result is correct in both directions.

In `cluster_analysis`, the first composition gives injectivity and the second surjectivity. The equivalence follows by substituting one side into the other.

**Fragments.** For `ci_of_joint` the proof does not multiply exponentials. It expands both sides and compares them at each rank. At rank two, for instance, (T1 + U1)²/2 produces the cross term T1U1 with the factor 24h, which the equation for h turns into 1.

**The condition on triples and quadruples.** In the forward direction of `no_connected_triples_quadruples_iff`, the hypotheses T3 = 0 and T4 = 0 are combined linearly to give the two CI equations. In the reverse direction the triples equation `e3` first yields T3 = 0. That result and the quadruples equation `e4` then yield T4 = 0, in the same order as in the derivation by hand.
